import Mathlib

/-!
# Orbital and spin parts of the dichroism at the Fe L₃ and L₂ edges

An electron vortex beam centred on an Fe column along z excites a 2p core electron into an empty 3d orbital with orbital quantum number ml and spin projection sg (±1/2, in units of ħ). Winding +1 raises the orbital quantum number by 1, and winding −1 lowers it by 1. The squared angular matrix elements wp (winding +1) and wm (winding −1) are premises. So are the dichroic strengths d3 of the L₃ edge (core level 2p₃/₂) and d1 of the L₂ edge (2p₁/₂). Each is the winding +1 strength minus the winding −1 strength, with the core orbital weighted by its share in the level: (2 + 2m′sg)/3 for 2p₃/₂ and (1 − 2m′sg)/3 for 2p₁/₂, where m′ is ml − 1 or ml + 1. The unit vector from the nucleus to the electron is n, its spin is s, and t = s − 3n(n·s).
-/

open Real

namespace OrbitalAndSpinPartsOfThe

/-- The dichroic strengths of the L₃ and L₂ edges add up to 2ml/5, whatever the spin projection. -/
theorem edge_sum_is_spin_independent (ml sg wm wp d1 d3 : ℝ) (ewm : wm = (1 - ml) * (2 - ml) / 15)
    (ewp : wp = (ml + 1) * (ml + 2) / 15)
    (ed1 : d1 = wp * (1 - 2 * (ml - 1) * sg) / 3 - wm * (1 - 2 * (ml + 1) * sg) / 3)
    (ed3 : d3 = wp * (2 + 2 * (ml - 1) * sg) / 3 - wm * (2 + 2 * (ml + 1) * sg) / 3) :
    d3 + d1 = 2 * ml / 5 := by
  subst ed3 ed1 ewp ewm
  ring

/-- The p contribution (4 − ml²)/15 and the f contribution (9 − ml²)/35 to the mean of n_z² in a d orbital add up to (11 − 2ml²)/21. -/
theorem mean_nz_sq_from_p_and_f_parts (ml : ℝ) :
    (4 - ml ^ 2) / 15 + (9 - ml ^ 2) / 35 = (11 - 2 * ml ^ 2) / 21 := by
  ring

/-- With (11 − 2ml²)/21 as the mean of n_z², 4/15 of the mean of 2s_z + 7t_z in the d orbital is 8 sg (ml² − 1)/15. This is the same expression as for d3 − 2 d1. -/
theorem spin_operator_mean_matches_edge_difference (ml sg : ℝ) :
    4 / 15 * (2 * sg + 7 * sg * (1 - 3 * (11 - 2 * ml ^ 2) / 21)) = 8 * sg * (ml ^ 2 - 1) / 15 := by
  ring

end OrbitalAndSpinPartsOfThe
